import Mathlib

/-!
# Density of states and Fermi–Dirac occupation in a parabolic subband

Electrons move freely in a plane and are confined perpendicular to it. They occupy a subband with the isotropic dispersion E = ħ²k²/(2m), spin degeneracy 2 and valley degeneracy g_v. The number of states per unit area below E is 2g_v·πk²/(2π)², with k² = 2mE/ħ². The sheet density is the energy integral of the density of states times the Fermi–Dirac occupation; the theorems are two calculus steps towards it.

In the first theorem, hb is the reduced Planck constant ħ, ms is the in-plane mass m, gs is the valley degeneracy g_v, and En is the energy E. In the second, x = E/(k_BT) and y = E_F/(k_BT), where E_F is the Fermi level, k_B the Boltzmann constant and T the temperature; log is the natural logarithm. Both E and E_F are measured from the subband bottom.
-/

open Real

namespace DensityOfStatesAndFermiDirac

/-- For positive ħ, m, g_v and E, the derivative with respect to E of the number of states per unit area below E equals g_v·m/(πħ²). This density of states is independent of the energy. -/
theorem subband_density_of_states_is_constant (hb ms gs En : ℝ) (hhb : 0 < hb) (hms : 0 < ms) (hgs : 0 < gs) (hEn : 0 < En) :
    deriv (fun En ↦ 2 * gs * π * (2 * ms * En / hb ^ 2) / (2 * π) ^ 2) En = gs * ms / (π * hb ^ 2) := by
  have hder : HasDerivAt (fun En ↦ 2 * gs * π * (2 * ms * En / hb ^ 2) / (2 * π) ^ 2) _ En :=
    ((((hasDerivAt_id' _).const_mul (2 * ms)).div_const (hb ^ 2)).const_mul (2 * gs * π)).div_const ((2 * π) ^ 2)
  rw [hder.deriv]
  field_simp

/-- For an energy and a Fermi level above the subband bottom (x > 0, y > 0), the derivative of −ln(1 + exp(y − x)) with respect to x is the Fermi–Dirac occupation 1/(1 + exp(x − y)). -/
theorem fermi_dirac_occupation_antiderivative (x y : ℝ) (hx : 0 < x) (hy : 0 < y) :
    deriv (fun x ↦ -log (1 + exp (y - x))) x = 1 / (1 + exp (x - y)) := by
  have hder : HasDerivAt (fun x ↦ -log (1 + exp (y - x))) _ x :=
    ((((hasDerivAt_id' _).const_sub y).exp.const_add 1).log (by positivity)).fun_neg
  rw [hder.deriv]
  simp only [Real.exp_add, Real.exp_sub, Real.exp_neg]
  field_simp
  ring

end DensityOfStatesAndFermiDirac
